import Mathlib

/-!
# Displacement of a phase edge's intensity minimum with defocus

A transparent mask with phase step π+δ, |δ|<π, is imaged coherently at normal incidence by an aberration-free lens (scalar field, paraxial defocus). T = tan(δ/2); lm is the wavelength, an the numerical aperture, zz the defocus. Reduced position is u = 2π·an·x/lm, with x measured from the edge towards the delayed side; reduced defocus is w = π·an²·zz/lm.

The following is taken as given. To third order, an isolated edge's intensity minimum obeys u(1−4w²/45)−2u³/9 = (πTw/6)(1−w²/14−3u²/10), whose solution has the form u = (πTw/6)(1+Cw²+…). For a grating of equal stripes with pitch p and rho = lm/(p·an), Nn odd diffraction orders pass on each side when 1/(2Nn+1) < rho < 1/(2Nn−1). To first order in w, its minimum lies at u = (m/g)Tw. Here g = 4·Nn·rho/π is the focused ±1 square wave's image slope in u at the edge, and m = rho²(4Nn²−1)/3 is these orders' mean squared pupil coordinate.
-/

open Real

namespace DisplacementOfAPhaseEdgeS

/-- The coefficient C of the isolated edge, collected from the cubic terms of the minimum condition as 4/45 − 1/14 + (2/9 − 3/10)(πT/6)², equals 11/630 − 7π²T²/3240. -/
theorem isolated_edge_defocus_correction_coefficient (T : ℝ) :
    4 / 45 - 1 / 14 + (2 / 9 - 3 / 10) * (π * T / 6) ^ 2 = 11 / 630 - 7 * π ^ 2 * T ^ 2 / 3240 := by
  ring

/-- Converting the isolated edge's first-order displacement u = πTw/6 to physical units gives the tangent law x = π·an·zz·T/12. -/
theorem tangent_law_in_physical_units (T zz lm an : ℝ) (hlm : 0 < lm) (han : 0 < an) :
    lm / (2 * π * an) * (π * T / 6) * (π * an ^ 2 * zz / lm) = π * an * zz * T / 12 := by
  field_simp
  ring

/-- The grating's first-order displacement coefficient m/g, divided by the isolated edge's coefficient π/6, equals rho·(4Nn² − 1)/(2Nn). -/
theorem grating_to_isolated_edge_displacement_ratio (rho Nn : ℝ) (hrho : 0 < rho) (hNn : 0 < Nn) :
    rho ^ 2 * (4 * Nn ^ 2 - 1) / 3 / (4 * Nn * rho / π) / (π / 6) = rho * (4 * Nn ^ 2 - 1) / (2 * Nn) := by
  field_simp
  ring

/-- At the lower limit rho = 1/(2Nn + 1), the expression rho·(4Nn² − 1)/(2Nn) for the ratio of grating to isolated-edge displacement equals 1 − 1/(2Nn). -/
theorem displacement_ratio_at_lower_limit_of_rho (Nn : ℝ) (hNn : 0 < Nn) :
    (4 * Nn ^ 2 - 1) / (2 * Nn * (2 * Nn + 1)) = 1 - 1 / (2 * Nn) := by
  field_simp
  ring

/-- At the upper limit rho = 1/(2Nn − 1), the expression rho·(4Nn² − 1)/(2Nn) for the ratio of grating to isolated-edge displacement equals 1 + 1/(2Nn). -/
theorem displacement_ratio_at_upper_limit_of_rho (Nn : ℝ) (hNn : 0 < Nn) (hne : 2 * Nn * (2 * Nn - 1) ≠ 0) :
    (4 * Nn ^ 2 - 1) / (2 * Nn * (2 * Nn - 1)) = 1 + 1 / (2 * Nn) := by
  grind

end DisplacementOfAPhaseEdgeS
